import Mathlib

/-!
# Precursor-mediated sticking: precursor density and temperature slope

Gas molecules strike a surface at vanishing coverage. A fraction a is trapped in a weakly bound precursor state at the surface temperature tt; the rest is reflected. A trapped molecule either chemisorbs irreversibly, with rate constant ka, or desorbs, with rate constant kd. Chemisorption occurs only through the precursor.

A constant flux fl (molecules per area and time) strikes the surface from time zero, and nn is the precursor density (molecules per area) at time t.

For the temperature dependence, both rate constants follow Arrhenius laws. Here rr is the desorption prefactor divided by the chemisorption prefactor, D is the activation energy of desorption minus that of chemisorption, per molecule, and kk is the Boltzmann constant. The initial sticking coefficient ss is the chemisorbed fraction of the impinging molecules. a, rr and D do not depend on tt.
-/

open Real

namespace PrecursorMediatedStickingPrecursorDensityAnd

/-- Under a constant flux, the precursor density a·fl·(1 − exp(−(ka + kd)·t))/(ka + kd) changes in time at the trapping rate a·fl minus the total loss rate (ka + kd)·nn. -/
theorem precursor_density_satisfies_rate_equation (ka kd t fl a nn : ℝ) (hka : 0 < ka) (hkd : 0 < kd) (ht : 0 < t) (hfl : 0 < fl)
    (ha : 0 < a) (enn : nn = a * fl * (1 - exp ((-(ka + kd)) * t)) / (ka + kd)) :
    deriv (fun t ↦ a * fl * (1 - exp ((-(ka + kd)) * t)) / (ka + kd)) t = a * fl - (ka + kd) * nn := by
  subst enn
  have hder : HasDerivAt (fun t ↦ a * fl * (1 - exp ((-(ka + kd)) * t)) / (ka + kd)) _ t :=
    ((((hasDerivAt_id' _).const_mul (-(ka + kd))).exp.const_sub 1).const_mul (a * fl)).div_const (ka + kd)
  rw [hder.deriv]
  field_simp
  ring

/-- The derivative of the initial sticking coefficient with respect to the surface temperature is −ss·(1 − ss/a)·D/(kk·tt²). -/
theorem deriv_initial_sticking_wrt_surface_temperature (a rr tt kk D ss : ℝ) (ha : 0 < a) (hrr : 0 < rr) (htt : 0 < tt) (hkk : 0 < kk)
    (ess : ss = a / (1 + rr * exp ((-D) / (kk * tt)))) :
    deriv (fun tt ↦ a / (1 + rr * exp ((-D) / (kk * tt)))) tt = (-ss) * (1 - ss / a) * D / (kk * tt ^ 2) := by
  subst ess
  have hder : HasDerivAt (fun tt ↦ a / (1 + rr * exp ((-D) / (kk * tt)))) _ tt :=
    (hasDerivAt_const _ a).fun_div ((((hasDerivAt_const _ (-D)).fun_div ((hasDerivAt_id' _).const_mul kk) (by positivity)).exp.const_mul rr).const_add 1) (by positivity)
  rw [hder.deriv]
  field_simp
  ring

end PrecursorMediatedStickingPrecursorDensityAnd
